import Mathlib

/-!
# Boron predeposition in silicon: scaling of the saturation time and the split of wafers between regimes

Boron diffuses with constant diffusivity Ds into initially boron-free silicon, a half-space with a fixed surface. A gas supplies boron at constant flux Fs. All of it enters until the surface concentration reaches the solubility limit Cs, where that concentration then stays. The surface saturates at the time tsym = π·Ds·Cs²/(4·Fs²); this formula is taken as a hypothesis. The symbol lam is a positive scale factor.

The saturation time can be estimated from the surface concentrations of na wafers whose exposure ends before saturation and ma wafers whose exposure ends after it. If the logarithms of the readings have independent random errors of standard deviation σ, the logarithm of the estimate has variance 4σ²(1/na + 1/ma). This variance formula is background and is not proved here. The counts na and ma are treated as positive real numbers.
-/

open Real

namespace BoronPredepositionInSiliconScalingOf

/-- Multiplying the supply flux by lam and the diffusivity by lam², at fixed solubility limit, leaves the saturation time unchanged. -/
theorem saturation_time_invariant_under_flux_diffusivity_scaling (Ds Fs Cs lam tsym : ℝ) (hDs : 0 < Ds) (hFs : 0 < Fs) (hCs : 0 < Cs) (hlam : 0 < lam)
    (etsym : tsym = π * Ds * Cs ^ 2 / (4 * Fs ^ 2)) :
    π * (lam ^ 2 * Ds) * Cs ^ 2 / (4 * (lam * Fs) ^ 2) = tsym := by
  subst etsym
  field_simp

/-- Multiplying the solubility limit by lam and dividing the diffusivity by lam², at fixed supply flux, leaves the saturation time unchanged. -/
theorem saturation_time_invariant_under_solubility_diffusivity_scaling (Ds Fs Cs lam tsym : ℝ) (hDs : 0 < Ds) (hFs : 0 < Fs) (hCs : 0 < Cs) (hlam : 0 < lam)
    (etsym : tsym = π * Ds * Cs ^ 2 / (4 * Fs ^ 2)) :
    π * (Ds / lam ^ 2) * (lam * Cs) ^ 2 / (4 * Fs ^ 2) = tsym := by
  subst etsym
  field_simp

/-- The total number of wafers, na + ma, times the variance factor 1/na + 1/ma equals 4 plus the imbalance term (na − ma)²/(na·ma). -/
theorem wafer_total_times_variance_factor_eq_four_plus_imbalance (na ma : ℝ) (hna : 0 < na) (hma : 0 < ma) :
    (na + ma) * (1 / na + 1 / ma) = 4 + (na - ma) ^ 2 / (na * ma) := by
  field_simp
  ring

end BoronPredepositionInSiliconScalingOf
